import Mathlib

/-!
# Green function and self-energy of a singly occupied level

A spin-1/2 fermion level of energy es has repulsion Us > 0 between opposite spins: the Hubbard atom for es = 0, or one momentum of the Hatsugai–Kohmoto model with band energy es. The chemical potential is μ = Us/2 + xs. At zero temperature the level is taken to be singly occupied, in an equal mixture of both spins. As a premise, its Green function per spin, Gs, then has two poles of weight 1/2 at ys = ±Us/2, where ys = z + xs − es. The frequency z (ħ = 1) is measured from μ and is real in these theorems. The self-energy Sig is defined by 1/Gs = z − es + μ − Sig. Gz is a separate numerical example of a Green function with two poles, each contributing weight/(z − pole energy).
-/

open Real

namespace GreenFunctionAndSelfEnergyOf

/-- Away from its poles at ys = ±Us/2, the Green function of the singly occupied level equals ys/(ys² − Us²/4). -/
theorem singly_occupied_green_function_closed_form (Us z xs es ys Gs : ℝ) (hUs : 0 < Us) (hne : ys + Us / 2 ≠ 0) (hne1 : ys - Us / 2 ≠ 0)
    (hne2 : ys ^ 2 - Us ^ 2 / 4 ≠ 0) (eys : ys = z + xs - es)
    (eGs : Gs = (1 / (ys + Us / 2) + 1 / (ys - Us / 2)) / 2) :
    Gs = ys / (ys ^ 2 - Us ^ 2 / 4) := by
  subst eGs eys
  grind

/-- Away from the poles of the Green function and from its zero at ys = 0, the self-energy of the singly occupied level equals Us/2 + Us²/(4 ys). -/
theorem singly_occupied_self_energy_closed_form (Us z xs es ys Gs Sig : ℝ) (hUs : 0 < Us) (hne : ys + Us / 2 ≠ 0)
    (hne1 : ys - Us / 2 ≠ 0) (hne2 : Gs ≠ 0) (hne3 : 4 * ys ≠ 0) (eys : ys = z + xs - es)
    (eGs : Gs = (1 / (ys + Us / 2) + 1 / (ys - Us / 2)) / 2)
    (eSig : Sig = z - es + xs + Us / 2 - 1 / Gs) :
    Sig = Us / 2 + Us ^ 2 / (4 * ys) := by
  subst eSig eGs eys
  grind

/-- Away from its poles, the Green function with weight 1/4 at energy −1 and weight 3/4 at energy 3 equals z/((z + 1)(z − 3)). -/
theorem unequal_weight_two_pole_green_function_closed_form (z Gz : ℝ) (hne : z + 1 ≠ 0) (hne1 : z - 3 ≠ 0) (hne2 : (z + 1) * (z - 3) ≠ 0)
    (eGz : Gz = 1 / 4 / (z + 1) + 3 / 4 / (z - 3)) :
    Gz = z / ((z + 1) * (z - 3)) := by
  subst eGz
  field_simp
  ring

end GreenFunctionAndSelfEnergyOf
